import Mathlib

/-!
# Renormalisation coefficients of the O(N) model near four dimensions

The critical N-component field φ with interaction g₀(φ²)²/4! is treated perturbatively in d = 4 − ε dimensions (eps is ε). With u the dimensionless coupling divided by 16π², the beta function is β = −εu + b1·u² + …; its slope at the nonzero fixed point is the correction exponent ω.

The following expansions are taken as given. The four-point vertex is Γ⁽⁴⁾/g₀ = 1 − c1·u₀B + u₀²(c2·B² + c3·Y), with u₀ the rescaled bare coupling and B, Y the dimensionless bubble and nested integrals. In four dimensions with cutoff Λ, the effective potential is proportional to φ⁴(u + u²w₁ + …), with u now bare. Here w₁ depends on L1 = ln(Λ²/m₁²) and L2 = ln(Λ²/m₂²), where m₁, m₂ are the longitudinal and transverse masses, and w1p = ∂w₁/∂L1 + ∂w₁/∂L2. Through second order, ω = ε − 3(3N + 14)ε²/(N + 8)².
-/

open Real

namespace RenormalisationCoefficientsOfTheON

/-- The four-point vertex coefficients c1 = (N + 8)/6 of the bubble, c2 = (N² + 6N + 20)/36 of the chain of two bubbles and c3 = (5N + 22)/9 of the nested diagram satisfy c2 + c3/2 = c1². -/
theorem vertex_coefficients_c2_add_half_c3_eq_c1_sq (N c1 c2 c3 : ℝ) (hN : 0 < N) (ec1 : c1 = (N + 8) / 6)
    (ec2 : c2 = (N ^ 2 + 6 * N + 20) / 36) (ec3 : c3 = (5 * N + 22) / 9) :
    c2 + c3 / 2 = c1 ^ 2 := by
  subst ec3 ec2 ec1
  ring

/-- For the one-loop coefficient w₁ = −[9·L1 + (N − 1)·L2 + (N + 8)/2]/6 of the effective potential, −2 times the sum of its derivatives with respect to L1 and L2 equals b1 = (N + 8)/3. -/
theorem one_loop_potential_log_derivative_gives_b1 (N L1 L2 b1 w1p : ℝ) (hN : 0 < N) (eb1 : b1 = (N + 8) / 3)
    (ew1p : w1p = deriv (fun L1 ↦ (-(9 * L1 + (N - 1) * L2 + (N + 8) / 2)) / 6) L1 + deriv (fun L2 ↦ (-(9 * L1 + (N - 1) * L2 + (N + 8) / 2)) / 6) L2) :
    (-2) * w1p = b1 := by
  subst ew1p eb1
  have hder1 : HasDerivAt (fun L1 ↦ (-(9 * L1 + (N - 1) * L2 + (N + 8) / 2)) / 6) _ L1 :=
    ((((hasDerivAt_id' _).const_mul 9).add_const ((N - 1) * L2)).add_const ((N + 8) / 2)).fun_neg.div_const 6
  have hder2 : HasDerivAt (fun L2 ↦ (-(9 * L1 + (N - 1) * L2 + (N + 8) / 2)) / 6) _ L2 :=
    ((((hasDerivAt_id' _).const_mul (N - 1)).const_add (9 * L1)).add_const ((N + 8) / 2)).fun_neg.div_const 6
  rw [hder1.deriv, hder2.deriv]
  ring

/-- For N = 2, the second-order expression ε − 3(3N + 14)ε²/(N + 8)² for the correction exponent equals ε − 3ε²/5. -/
theorem truncated_correction_exponent_for_two_components (eps : ℝ) (heps : 0 < eps) :
    eps - 3 * (3 * 2 + 14) * eps ^ 2 / (2 + 8) ^ 2 = eps - 3 * eps ^ 2 / 5 := by
  ring

end RenormalisationCoefficientsOfTheON
